import Mathlib

/-!
# Creeping flow in the paste wedge ahead of a squeegee

An incompressible Newtonian paste fills a wedge of angle A between a resting blade and a stencil sliding towards the blade tip at speed Us. The flow is plane and steady, and both walls are impermeable, without slip. Polar coordinates r and th are centred on the tip, with the stencil at th = 0 and the blade at th = A. With sA = sin A and Dn = A² − sA², taken as nonzero, the creeping flow has stream function Us·r·f(th), where

f(th) = [sA·th·sin(A − th) − A·(A − th)·sin th]/Dn.

The symbol f0 is the value of f at th. The radial velocity is ur = Us·df/dth and the angular velocity component is ut = −Us·f0. The first inertial correction to the pressure has a coefficient fixed by two linear equations with determinant sA·(sin A − A cos A)/2.
-/

open Real

namespace CreepingFlowInThePasteWedge

/-- The angular profile f of the stream function is zero on the stencil, th = 0, written as f(0) + 1 = 1. -/
theorem stream_profile_vanishes_on_stencil (A : ℝ) (hA : 0 < A) (hne : A ^ 2 - (sin A) ^ 2 ≠ 0) :
    (sin A * 0 * sin (A - 0) - A * (A - 0) * sin 0) / (A ^ 2 - (sin A) ^ 2) + 1 = 1 := by
  norm_num

/-- The angular profile f of the stream function is zero on the blade, th = A, written as f(A) + 1 = 1. -/
theorem stream_profile_vanishes_on_blade (A : ℝ) (hA : 0 < A) (hne : A ^ 2 - (sin A) ^ 2 ≠ 0) :
    (sin A * A * sin (A - A) - A * (A - A) * sin A) / (A ^ 2 - (sin A) ^ 2) + 1 = 1 := by
  norm_num

/-- In the creeping flow, (ut/r)·∂ut/∂th = −ur·ut/r, so the terms (ut/r)·∂ut/∂th and ur·ut/r in the angular component of the acceleration cancel. -/
theorem angular_acceleration_terms_cancel (A th r Us ur sA Dn f0 ut : ℝ) (hA : 0 < A) (hth : 0 < th) (hr : 0 < r) (hUs : 0 < Us)
    (hne : A ^ 2 - (sin A) ^ 2 ≠ 0) (hne1 : Dn ≠ 0)
    (eur : ur = Us * deriv (fun th ↦ (sin A * th * sin (A - th) - A * (A - th) * sin th) / (A ^ 2 - (sin A) ^ 2)) th)
    (esA : sA = sin A) (eDn : Dn = A ^ 2 - sA ^ 2)
    (ef0 : f0 = (sA * th * sin (A - th) - A * (A - th) * sin th) / Dn)
    (eut : ut = (-Us) * f0) :
    ut * deriv (fun th ↦ (-Us) * ((sin A * th * sin (A - th) - A * (A - th) * sin th) / (A ^ 2 - (sin A) ^ 2))) th / r = (-ur) * ut / r := by
  subst eut ef0 eDn esA eur
  have hder1 : HasDerivAt (fun th ↦ (-Us) * ((sin A * th * sin (A - th) - A * (A - th) * sin th) / (A ^ 2 - (sin A) ^ 2))) _ th :=
    (((((hasDerivAt_id' _).const_mul (sin A)).fun_mul ((hasDerivAt_id' _).const_sub A).sin).fun_sub ((((hasDerivAt_id' _).const_sub A).const_mul A).fun_mul (hasDerivAt_id' _).sin)).div_const (A ^ 2 - (sin A) ^ 2)).const_mul (-Us)
  have hder2 : HasDerivAt (fun th ↦ (sin A * th * sin (A - th) - A * (A - th) * sin th) / (A ^ 2 - (sin A) ^ 2)) _ th :=
    ((((hasDerivAt_id' _).const_mul (sin A)).fun_mul ((hasDerivAt_id' _).const_sub A).sin).fun_sub ((((hasDerivAt_id' _).const_sub A).const_mul A).fun_mul (hasDerivAt_id' _).sin)).div_const (A ^ 2 - (sin A) ^ 2)
  rw [hder1.deriv, hder2.deriv]
  ring

/-- The factor sin A − A cos A of the determinant has derivative A sin A with respect to the wedge angle A. -/
theorem deriv_of_determinant_factor (A sA : ℝ) (hA : 0 < A) (esA : sA = sin A) :
    deriv (fun A ↦ sin A - A * cos A) A = A * sA := by
  subst esA
  have hder : HasDerivAt (fun A ↦ sin A - A * cos A) _ A :=
    (hasDerivAt_id' _).sin.fun_sub ((hasDerivAt_id' _).fun_mul (hasDerivAt_id' _).cos)
  rw [hder.deriv]
  ring

end CreepingFlowInThePasteWedge
